import Mathlib

/-!
# Gate–drain capacitance of a trench MOSFET in deep depletion

The flat trench bottom of an n-channel MOSFET faces a uniformly doped drift region through a charge-free oxide. Bands are flat at zero drain–gate voltage. For positive voltage v, a layer free of electrons and holes extends from the oxide interface to depth w (WS when computed from v).

qq is the elementary charge, Nn the density of ionised donors, ep the silicon permittivity, Vd the drain potential, x the depth below the interface, and Co the oxide capacitance per area. sS is √(1 + 2·Co²·v/(qq·ep·Nn)).

During turn-on, a constant gate current Ig flows at constant gate voltage. tt is the time since the drain voltage began to fall, As the overlap area, and Vs = qq·ep·Nn/Co². s0 and st are the values of sS at the start and at time tt.
-/

open Real

namespace GateDrainCapacitanceOfATrench

/-- The parabolic potential in the depletion layer has zero slope with respect to depth at the edge of the layer, x = w. -/
theorem potential_slope_zero_at_depletion_edge (qq Nn ep w Vd : ℝ) (hqq : 0 < qq) (hNn : 0 < Nn) (hep : 0 < ep) (hw : 0 < w)
    (hVd : 0 < Vd) :
    deriv (fun x ↦ Vd - qq * Nn * (w - x) ^ 2 / (2 * ep)) w = 0 := by
  have hder : HasDerivAt (fun x ↦ Vd - qq * Nn * (w - x) ^ 2 / (2 * ep)) _ w :=
    (((((hasDerivAt_id' _).const_sub w).fun_pow 2).const_mul (qq * Nn)).div_const (2 * ep)).const_sub Vd
  rw [hder.deriv]
  ring

/-- For positive drain–gate voltage, the derivative of the depletion charge per area with respect to that voltage is Co/sS. -/
theorem deriv_depletion_charge_eq_capacitance (qq Nn ep Co v sS : ℝ) (hqq : 0 < qq) (hNn : 0 < Nn) (hep : 0 < ep) (hCo : 0 < Co)
    (hv : 0 < v) (esS : sS = √(1 + 2 * Co ^ 2 * v / (qq * ep * Nn))) :
    deriv (fun v ↦ qq * Nn * (ep / Co * (√(1 + 2 * Co ^ 2 * v / (qq * ep * Nn)) - 1))) v = Co / sS := by
  subst esS
  have hder : HasDerivAt (fun v ↦ qq * Nn * (ep / Co * (√(1 + 2 * Co ^ 2 * v / (qq * ep * Nn)) - 1))) _ v :=
    (((((((hasDerivAt_id' _).const_mul (2 * Co ^ 2)).div_const (qq * ep * Nn)).const_add 1).sqrt (by positivity)).sub_const 1).const_mul (ep / Co)).const_mul (qq * Nn)
  rw [hder.deriv]
  field_simp

/-- The reciprocal capacitances per area of the oxide and of a silicon layer as thick as the depletion width add up to sS/Co. -/
theorem oxide_depletion_series_reciprocal_capacitance (qq Nn ep Co v sS WS : ℝ) (hqq : 0 < qq) (hNn : 0 < Nn) (hep : 0 < ep) (hCo : 0 < Co)
    (hv : 0 < v) (esS : sS = √(1 + 2 * Co ^ 2 * v / (qq * ep * Nn)))
    (eWS : WS = ep / Co * (sS - 1)) :
    1 / Co + WS / ep = sS / Co := by
  subst eWS esS
  field_simp
  ring

/-- At zero drain–gate voltage, the depletion formula for the capacitance per area has the slope −Co³/(qq·ep·Nn) with respect to voltage. -/
theorem depletion_capacitance_slope_at_zero_voltage (qq Nn ep Co : ℝ) (hqq : 0 < qq) (hNn : 0 < Nn) (hep : 0 < ep) (hCo : 0 < Co)
    (hne : √(1 + 2 * Co ^ 2 * 0 / (qq * ep * Nn)) ≠ 0) :
    deriv (fun v ↦ Co / √(1 + 2 * Co ^ 2 * v / (qq * ep * Nn))) 0 = (-Co ^ 3) / (qq * ep * Nn) := by
  have hder : HasDerivAt (fun v ↦ Co / √(1 + 2 * Co ^ 2 * v / (qq * ep * Nn))) _ 0 :=
    (hasDerivAt_const _ Co).fun_div (((((hasDerivAt_id' _).const_mul (2 * Co ^ 2)).div_const (qq * ep * Nn)).const_add 1).sqrt (by positivity)) (by positivity)
  rw [hder.deriv]
  simp
  ring

/-- When sS falls linearly in time from s0 to st as given, the depletion expression for the drain–gate voltage has the time derivative −Ig·st/(As·Co). -/
theorem drain_gate_voltage_rate_in_depletion (Co tt Ig As Vs s0 st : ℝ) (hCo : 0 < Co) (htt : 0 < tt) (hIg : 0 < Ig) (hAs : 0 < As)
    (hVs : 0 < Vs) (hs0 : 0 < s0) (est : st = s0 - Ig * tt / (As * Co * Vs)) :
    deriv (fun tt ↦ Vs / 2 * ((s0 - Ig * tt / (As * Co * Vs)) ^ 2 - 1)) tt = (-Ig) * st / (As * Co) := by
  subst est
  have hder : HasDerivAt (fun tt ↦ Vs / 2 * ((s0 - Ig * tt / (As * Co * Vs)) ^ 2 - 1)) _ tt :=
    ((((((hasDerivAt_id' _).const_mul Ig).div_const (As * Co * Vs)).const_sub s0).fun_pow 2).sub_const 1).const_mul (Vs / 2)
  rw [hder.deriv]
  grind

end GateDrainCapacitanceOfATrench
